import Mathlib

/-!
# Photon occupation in a biased photovoltaic cell

A semiconductor cell at temperature T_c under forward bias V exchanges photons of energy E with its surroundings. Its electrons and holes follow Fermi functions at T_c, with Fermi levels split by eV, where e > 0 is the elementary charge and k is Boltzmann's constant. The reduced photon energy is b = E/(kT_c), and the reduced voltage is v = eV/(kT_c). A photon couples a valence state to a conduction state. The energy of the conduction state above the electron Fermi level, divided by kT_c, is p; that of the valence state above the hole Fermi level, divided by kT_c, is q. Thus p − q = (E − eV)/(kT_c). For a light ray inside the cell, pos is the path length travelled, al the net absorption coefficient (absorption minus stimulated emission), ni the photon occupation per mode at pos = 0, and nc the occupation at which absorption and emission balance.
-/

open Real

namespace PhotonOccupationInABiasedPhotovoltaic

/-- The derivative of the photon occupation n = 1/(exp(b − v) − 1) with respect to the reduced voltage v is n(n + 1). -/
theorem deriv_photon_occupation_wrt_reduced_voltage (b v : ℝ) (hb : 0 < b) (hv : 0 < v) (hne : exp (b - v) - 1 ≠ 0) :
    deriv (fun v ↦ 1 / (exp (b - v) - 1)) v = 1 / (exp (b - v) - 1) * (1 / (exp (b - v) - 1) + 1) := by
  have hder : HasDerivAt (fun v ↦ 1 / (exp (b - v) - 1)) _ v :=
    (hasDerivAt_const _ 1).fun_div (((hasDerivAt_id' _).const_sub b).exp.sub_const 1) hne
  rw [hder.deriv]
  field_simp
  ring

/-- With the conduction-state occupation f_c = 1/(exp p + 1) and the valence-state occupation f_v = 1/(exp q + 1), the ratio f_c(1 − f_v)/(f_v − f_c) equals the Bose–Einstein form 1/(exp(p − q) − 1). Here p and q are both positive, so each state lies above its Fermi level. -/
theorem photon_occupation_from_fermi_occupations (p q : ℝ) (hp : 0 < p) (hq : 0 < q) (hne : 1 / (exp q + 1) - 1 / (exp p + 1) ≠ 0)
    (hne1 : exp (p - q) - 1 ≠ 0) :
    1 / (exp p + 1) * (1 - 1 / (exp q + 1)) / (1 / (exp q + 1) - 1 / (exp p + 1)) = 1 / (exp (p - q) - 1) := by
  simp only [Real.exp_add, Real.exp_sub, Real.exp_neg]
  field_simp
  ring

/-- The photon occupation nc + (ni − nc)·exp(−al·pos) has the derivative −al·(ni − nc)·exp(−al·pos) with respect to the path length pos. This is −al times the difference between the local occupation and nc. -/
theorem deriv_photon_occupation_along_ray (al pos ni nc : ℝ) (hal : 0 < al) (hpos : 0 < pos) (hni : 0 < ni) (hnc : 0 < nc) :
    deriv (fun pos ↦ nc + (ni - nc) * exp ((-al) * pos)) pos = (-al) * (ni - nc) * exp ((-al) * pos) := by
  have hder : HasDerivAt (fun pos ↦ nc + (ni - nc) * exp ((-al) * pos)) _ pos :=
    (((hasDerivAt_id' _).const_mul (-al)).exp.const_mul (ni - nc)).const_add nc
  rw [hder.deriv]
  ring

end PhotonOccupationInABiasedPhotovoltaic
